import Mathlib

/-!
# Dopant concentration at a wafer with patterned emission under a stagnant gas layer

A wafer at z = 0 emits a dilute dopant, of gas diffusivity Ds, into a stagnant layer of height H whose top is kept clean. The steady emission flux is Fa + Fb·cos(qs·x), with mean Fa, ripple amplitude Fb, wavenumber qs (2π/period) and lateral position x. By Fick's law, the upward flux is −Ds·∂c/∂z. Without uptake by the wafer, the steady concentration is taken as

c(x,z) = Fa·(H−z)/Ds + Fb·sinh(qs·(H−z))·cos(qs·x)/(Ds·qs·cosh(qs·H)).

With uptake velocity ks, the wafer takes back the flux ks·c(x,0), and c = u(z) + v(z)·cos(qs·x), where

u(z) = Fa·(H−z)/(Ds+ks·H),
v(z) = Fb·sinh(qs·(H−z))/(Ds·qs·cosh(qs·H)+ks·sinh(qs·H)).

The dimensionless uptake is bs = ks·H/Ds. The smoothing factor without uptake, Ss = tanh(qs·H)/(qs·H), is the concentration's relative ripple at the wafer divided by that of the emission. The theorems take x and all parameters positive.
-/

open Real

namespace DopantConcentrationAtAWaferWith

/-- Without uptake, the diffusive flux −Ds·∂c/∂z at the wafer equals the emission flux Fa + Fb·cos(qs·x). -/
theorem diffusive_flux_at_wafer_equals_emission (x qs H Ds Fa Fb : ℝ) (hx : 0 < x) (hqs : 0 < qs) (hH : 0 < H) (hDs : 0 < Ds)
    (hFa : 0 < Fa) (hFb : 0 < Fb) :
    (-Ds) * deriv (fun z ↦ Fa * (H - z) / Ds + Fb * sinh (qs * (H - z)) * cos (qs * x) / (Ds * qs * cosh (qs * H))) 0 = Fa + Fb * cos (qs * x) := by
  have hder : HasDerivAt (fun z ↦ Fa * (H - z) / Ds + Fb * sinh (qs * (H - z)) * cos (qs * x) / (Ds * qs * cosh (qs * H))) _ 0 :=
    ((((hasDerivAt_id' _).const_sub H).const_mul Fa).div_const Ds).fun_add ((((((hasDerivAt_id' _).const_sub H).const_mul qs).sinh.const_mul Fb).mul_const (cos (qs * x))).div_const (Ds * qs * cosh (qs * H)))
  rw [hder.deriv]
  field_simp
  ring

/-- Without uptake, the concentration c is zero at the top of the gas layer, z = H. -/
theorem concentration_vanishes_at_top_of_layer (x qs H Ds Fa Fb : ℝ) (hx : 0 < x) (hqs : 0 < qs) (hH : 0 < H) (hDs : 0 < Ds)
    (hFa : 0 < Fa) (hFb : 0 < Fb) :
    Fa * (H - H) / Ds + Fb * sinh (qs * (H - H)) * cos (qs * x) / (Ds * qs * cosh (qs * H)) = 0 := by
  norm_num

/-- Without uptake, the concentration at the wafer is the mean value Fa·H/Ds plus a ripple cos(qs·x) of amplitude Fb·tanh(qs·H)/(Ds·qs). -/
theorem wafer_concentration_without_uptake (x qs H Ds Fa Fb : ℝ) (hx : 0 < x) (hqs : 0 < qs) (hH : 0 < H) (hDs : 0 < Ds)
    (hFa : 0 < Fa) (hFb : 0 < Fb) :
    Fa * (H - 0) / Ds + Fb * sinh (qs * (H - 0)) * cos (qs * x) / (Ds * qs * cosh (qs * H)) = Fa * H / Ds + Fb * tanh (qs * H) * cos (qs * x) / (Ds * qs) := by
  simp only [Real.sinh_eq, Real.cosh_eq, Real.tanh_eq_sinh_div_cosh]
  field_simp
  ring

/-- With uptake, the ripple amplitude of the diffusive flux at the wafer, −Ds·dv/dz at z = 0, equals the emitted amplitude Fb minus the uptake ks·v(0). -/
theorem ripple_flux_equals_emission_minus_uptake (qs H Ds Fb ks : ℝ) (hqs : 0 < qs) (hH : 0 < H) (hDs : 0 < Ds) (hFb : 0 < Fb)
    (hks : 0 < ks) :
    (-Ds) * deriv (fun z ↦ Fb * sinh (qs * (H - z)) / (Ds * qs * cosh (qs * H) + ks * sinh (qs * H))) 0 = Fb - ks * (Fb * sinh (qs * (H - 0)) / (Ds * qs * cosh (qs * H) + ks * sinh (qs * H))) := by
  have hder : HasDerivAt (fun z ↦ Fb * sinh (qs * (H - z)) / (Ds * qs * cosh (qs * H) + ks * sinh (qs * H))) _ 0 :=
    ((((hasDerivAt_id' _).const_sub H).const_mul qs).sinh.const_mul Fb).div_const (Ds * qs * cosh (qs * H) + ks * sinh (qs * H))
  rw [hder.deriv]
  field_simp
  ring

/-- With uptake, the mean diffusive flux at the wafer, −Ds·du/dz at z = 0, equals the mean emission Fa minus the uptake ks·u(0). -/
theorem mean_flux_equals_emission_minus_uptake (H Ds Fa ks : ℝ) (hH : 0 < H) (hDs : 0 < Ds) (hFa : 0 < Fa) (hks : 0 < ks) :
    (-Ds) * deriv (fun z ↦ Fa * (H - z) / (Ds + ks * H)) 0 = Fa - ks * (Fa * (H - 0) / (Ds + ks * H)) := by
  have hder : HasDerivAt (fun z ↦ Fa * (H - z) / (Ds + ks * H)) _ 0 :=
    (((hasDerivAt_id' _).const_sub H).const_mul Fa).div_const (Ds + ks * H)
  rw [hder.deriv]
  field_simp
  ring

/-- With uptake, the mean concentration at the wafer, u(0), equals its value without uptake, Fa·H/Ds, divided by 1 + bs. -/
theorem mean_wafer_concentration_with_uptake (H Ds Fa ks bs : ℝ) (hH : 0 < H) (hDs : 0 < Ds) (hFa : 0 < Fa) (hks : 0 < ks)
    (ebs : bs = ks * H / Ds) :
    Fa * (H - 0) / (Ds + ks * H) = Fa * H / Ds / (1 + bs) := by
  subst ebs
  field_simp
  ring

/-- With uptake, the ripple amplitude of the concentration at the wafer, v(0), equals (Fb·H/Ds)·Ss/(1 + bs·Ss). -/
theorem wafer_ripple_amplitude_with_uptake (qs H Ds Fb ks Ss bs : ℝ) (hqs : 0 < qs) (hH : 0 < H) (hDs : 0 < Ds) (hFb : 0 < Fb)
    (hks : 0 < ks) (eSs : Ss = tanh (qs * H) / (qs * H)) (ebs : bs = ks * H / Ds) :
    Fb * sinh (qs * (H - 0)) / (Ds * qs * cosh (qs * H) + ks * sinh (qs * H)) = Fb * H / Ds * Ss / (1 + bs * Ss) := by
  subst ebs eSs
  simp only [Real.sinh_eq, Real.cosh_eq, Real.tanh_eq_sinh_div_cosh]
  field_simp
  ring

end DopantConcentrationAtAWaferWith
